import Mathlib

/-!
# Interface conditions for a heat-conducting ellipsoid in a uniform temperature gradient

An ellipsoid of conductivity Kp2 sits in a matrix of conductivity Ks. Heat flow is steady and source-free, and far away the temperature gradient is uniform, with value Gs along x, one of the ellipsoid's principal axes. The temperature is gin·x inside and Gs·x − Cs·x·F outside. Here F is the function that makes x·F harmonic outside the ellipsoid, vanishes at infinity and equals the depolarisation factor Ls on the surface. It is scaled so that the outward normal derivative of x·F there is (Ls − 1) times the x-component of the unit normal. The theorems take as given gin = Gs·Ks/(Ks + Ls·(Kp2 − Ks)) and Cs = (Kp2 − Ks)·gin/Ks.
-/

open Real

namespace InterfaceConditionsForAHeatConducting

/-- The given inner gradient and outer coefficient satisfy the condition for continuous temperature at the ellipsoid's surface. -/
theorem inner_gradient_satisfies_temperature_continuity (Gs Ks Kp2 Ls gin Cs : ℝ) (hGs : 0 < Gs) (hKs : 0 < Ks) (hKp2 : 0 < Kp2) (hLs : 0 < Ls)
    (hne : Ks + Ls * (Kp2 - Ks) ≠ 0) (egin : gin = Gs * Ks / (Ks + Ls * (Kp2 - Ks)))
    (eCs : Cs = (Kp2 - Ks) * gin / Ks) :
    Gs - Cs * Ls = gin := by
  subst eCs egin
  grind

/-- The given inner gradient and outer coefficient satisfy the condition for continuous normal heat flux at the ellipsoid's surface. -/
theorem inner_gradient_satisfies_normal_flux_continuity (Gs Ks Kp2 Ls gin Cs : ℝ) (hGs : 0 < Gs) (hKs : 0 < Ks) (hKp2 : 0 < Kp2) (hLs : 0 < Ls)
    (hne : Ks + Ls * (Kp2 - Ks) ≠ 0) (egin : gin = Gs * Ks / (Ks + Ls * (Kp2 - Ks)))
    (eCs : Cs = (Kp2 - Ks) * gin / Ks) :
    Ks * (Gs - Cs * (Ls - 1)) = Kp2 * gin := by
  subst eCs egin
  grind

end InterfaceConditionsForAHeatConducting
